import Mathlib

/-!
# Modes and resonances in the light-trapping limit of a periodically textured film

A thick, weakly absorbing film of mean thickness ds and refractive index ns has a lossless mirror behind it and a square-lattice texture of period Ls. Light has angular frequency om and vacuum wavelength ls; cs is its vacuum speed. A band has centre om and angular-frequency width dw. Replacing the sum over diffraction orders by an integral gives (ns·om/cs)³·Ls²·ds/(3π²) modes below om at fixed Bloch vector.

In coupled-mode theory, an isolated mode loses energy by absorption at rate g and by radiation at total rate Gr into Nc open free-space channels; x is the angular-frequency detuning from resonance. Its absorptance summed over channels is g·Gr/(x² + (Gr + g)²/4), shared equally when it couples equally to all channels. The band- and channel-averaged absorption enhancement over a single pass is limited by F = 8π·ns²·(Ls/ls)²/Nc. The theorems check algebra and calculus steps in this model.
-/

open Real

namespace ModesAndResonancesInTheLight

/-- The derivative of the cumulative mode count with respect to the angular frequency om is the density of modes ns³·om²·Ls²·ds/(π²·cs³). -/
theorem mode_density_is_derivative_of_mode_count (Ls ds ns cs om : ℝ) (hLs : 0 < Ls) (hds : 0 < ds) (hns : 0 < ns) (hcs : 0 < cs)
    (hom : 0 < om) :
    deriv (fun om ↦ (ns * om / cs) ^ 3 * Ls ^ 2 * ds / (3 * π ^ 2)) om = ns ^ 3 * om ^ 2 * Ls ^ 2 * ds / (π ^ 2 * cs ^ 3) := by
  have hder : HasDerivAt (fun om ↦ (ns * om / cs) ^ 3 * Ls ^ 2 * ds / (3 * π ^ 2)) _ om :=
    ((((((hasDerivAt_id' _).const_mul ns).div_const cs).fun_pow 3).mul_const (Ls ^ 2)).mul_const ds).div_const (3 * π ^ 2)
  rw [hder.deriv]
  ring

/-- The difference of the cumulative mode count between the band edges om ± dw/2 equals the density of modes at the band centre times the width dw times 1 + (dw/om)²/12. -/
theorem mode_count_between_band_edges (Ls ds ns cs om dw : ℝ) (hLs : 0 < Ls) (hds : 0 < ds) (hns : 0 < ns) (hcs : 0 < cs)
    (hom : 0 < om) (hdw : 0 < dw) :
    (ns * (om + dw / 2) / cs) ^ 3 * Ls ^ 2 * ds / (3 * π ^ 2) - (ns * (om - dw / 2) / cs) ^ 3 * Ls ^ 2 * ds / (3 * π ^ 2) = ns ^ 3 * om ^ 2 * Ls ^ 2 * ds / (π ^ 2 * cs ^ 3) * dw * (1 + (dw / om) ^ 2 / 12) := by
  field_simp
  ring

/-- For a mode coupled equally to Nc channels, the on-resonance absorptance in one channel, 4·g·Gr/(Nc·(Gr + g)²), has zero derivative with respect to the radiative rate Gr at critical coupling, Gr = g. -/
theorem peak_absorptance_stationary_at_critical_coupling (Nc g : ℝ) (hNc : 0 < Nc) (hg : 0 < g) :
    deriv (fun Gr ↦ 4 * g * Gr / (Nc * (Gr + g) ^ 2)) g = 0 := by
  have hder : HasDerivAt (fun Gr ↦ 4 * g * Gr / (Nc * (Gr + g) ^ 2)) _ g :=
    ((hasDerivAt_id' _).const_mul (4 * g)).fun_div ((((hasDerivAt_id' _).add_const g).fun_pow 2).const_mul Nc) (by positivity)
  rw [hder.deriv]
  ring

/-- One minus the channel-summed absorptance of a single mode at detuning x equals the ratio (x² + (Gr − g)²/4)/(x² + (Gr + g)²/4). -/
theorem one_minus_single_mode_absorptance_eq_ratio (x g Gr : ℝ) (hg : 0 < g) (hGr : 0 < Gr) (hne : x ^ 2 + (Gr + g) ^ 2 / 4 ≠ 0) :
    1 - g * Gr / (x ^ 2 + (Gr + g) ^ 2 / 4) = (x ^ 2 + (Gr - g) ^ 2 / 4) / (x ^ 2 + (Gr + g) ^ 2 / 4) := by
  field_simp
  ring

/-- The expression that bounds the mean of F over directions of incidence equals 4·ns². It is 8π·ns²·(Ls/ls)², divided by the area π·(2π/ls)² of the disc of incident in-plane wave vectors and multiplied by half the Brillouin-zone area (2π/Ls)². -/
theorem direction_mean_bound_eq_four_index_squared (Ls ns ls : ℝ) (hLs : 0 < Ls) (hns : 0 < ns) (hls : 0 < ls) :
    8 * π * ns ^ 2 * (Ls / ls) ^ 2 / (π * (2 * π / ls) ^ 2) * (2 * π / Ls) ^ 2 / 2 = 4 * ns ^ 2 := by
  field_simp
  ring

end ModesAndResonancesInTheLight
